import Mathlib

/-!
# Temperature dependence of the release probability in photothermal ionisation

In a model of boron acceptors in silicon, light raises a bound hole to an excited level with binding energy Eₓ, measured from the valence-band edge. The hole then either decays back at the rate 1/τ or is thermally freed into the valence band at the rate ν·exp(−Eₓ/kT). Here ν is the attempt rate, k is Boltzmann's constant and T is the temperature. Decay and release are independent random events, and Eₓ, ν and τ do not depend on temperature. The probability that an excited hole is freed is then P = 1/(1 + exp(Eₓ/kT)/(ντ)), which the theorems take as given.

In the theorems, yy is the temperature T, ww is Eₓ/k (the binding energy expressed as a temperature), vv is the dimensionless product ντ, and Psym is P. The quantities ww, yy and vv are positive. Derivatives are taken with respect to yy, with ww and vv fixed.
-/

open Real

namespace TemperatureDependenceOfTheReleaseProbability

/-- The probability P that an excited hole is freed has the temperature derivative dP/dT = P(1 − P)·Eₓ/(kT²). -/
theorem release_probability_temperature_derivative (ww yy vv Psym : ℝ) (hww : 0 < ww) (hyy : 0 < yy) (hvv : 0 < vv)
    (ePsym : Psym = 1 / (1 + exp (ww / yy) / vv)) :
    deriv (fun yy ↦ 1 / (1 + exp (ww / yy) / vv)) yy = Psym * (1 - Psym) * ww / yy ^ 2 := by
  subst ePsym
  have hder : HasDerivAt (fun yy ↦ 1 / (1 + exp (ww / yy) / vv)) _ yy :=
    (hasDerivAt_const _ 1).fun_div ((((hasDerivAt_const _ ww).fun_div (hasDerivAt_id' _) (by positivity)).exp.div_const vv).const_add 1) (by positivity)
  rw [hder.deriv]
  field_simp
  ring

/-- The natural logarithm of the release probability P has the temperature derivative d(ln P)/dT = (1 − P)·Eₓ/(kT²). -/
theorem log_release_probability_temperature_derivative (ww yy vv Psym : ℝ) (hww : 0 < ww) (hyy : 0 < yy) (hvv : 0 < vv)
    (ePsym : Psym = 1 / (1 + exp (ww / yy) / vv)) :
    deriv (fun yy ↦ log (1 / (1 + exp (ww / yy) / vv))) yy = (1 - Psym) * ww / yy ^ 2 := by
  subst ePsym
  have hder : HasDerivAt (fun yy ↦ log (1 / (1 + exp (ww / yy) / vv))) _ yy :=
    ((hasDerivAt_const _ 1).fun_div ((((hasDerivAt_const _ ww).fun_div (hasDerivAt_id' _) (by positivity)).exp.div_const vv).const_add 1) (by positivity)).log (by positivity)
  rw [hder.deriv]
  field_simp
  ring

end TemperatureDependenceOfTheReleaseProbability
